import Mathlib

/-!
# Lorentzian noise spectrum of a single oxide trap

An oxide trap exchanges one electron with a transistor channel, at rates independent of how long it has been in its present state. The mean capture time tc is the mean duration of an empty interval, the mean emission time te that of a filled one. The stationary probability of filling is p, the relaxation time is tau, and P11 is the probability that a trap filled at time 0 is filled at time t.

Filling lowers the current by D. S is the one-sided spectral density of the current fluctuation at frequency f in hertz. The integral of 1/(1/tau² + (2πf)²) over f from 0 to ∞ is taken as tau/4.

For the gate dependence, x is the trap level minus the Fermi level, divided by k_B·T, and tc = te·exp(x) is assumed. Then g is the zero-frequency value of S divided by 4·D²·te.
-/

open Real

namespace LorentzianNoiseSpectrumOfASingle

/-- With the filling probability p = te/(tc + te), captures and emissions occur equally often per unit time: (1 − p)/tc = p/te. -/
theorem capture_balances_emission (tc te p : ℝ) (htc : 0 < tc) (hte : 0 < te) (ep : p = te / (tc + te)) :
    (1 - p) / tc = p / te := by
  subst ep
  field_simp
  ring

/-- The time derivative of P11 = p + (1 − p)·exp(−t/tau) equals the gain by capture, (1 − P11)/tc, minus the loss by emission, P11/te. -/
theorem filled_probability_satisfies_rate_equation (tc te t p tau P11 : ℝ) (htc : 0 < tc) (hte : 0 < te) (ht : 0 < t)
    (ep : p = te / (tc + te)) (etau : tau = tc * te / (tc + te))
    (eP11 : P11 = p + (1 - p) * exp ((-t) / tau)) :
    deriv (fun t ↦ te / (tc + te) + (1 - te / (tc + te)) * exp ((-t) / (tc * te / (tc + te)))) t = (1 - P11) / tc - P11 / te := by
  subst eP11 etau ep
  have hder : HasDerivAt (fun t ↦ te / (tc + te) + (1 - te / (tc + te)) * exp ((-t) / (tc * te / (tc + te)))) _ t :=
    (((hasDerivAt_id' _).fun_neg.div_const (tc * te / (tc + te))).exp.const_mul (1 - te / (tc + te))).const_add (te / (tc + te))
  rw [hder.deriv]
  field_simp
  ring

/-- At time zero the expression for P11 equals 1, so the trap starts out filled. -/
theorem filled_probability_at_time_zero (tc te : ℝ) (htc : 0 < tc) (hte : 0 < te) :
    te / (tc + te) + (1 - te / (tc + te)) * exp ((-0) / (tc * te / (tc + te))) = 1 := by
  norm_num

/-- The autocovariance of the trap occupation, p·P11 − p², equals tc·te/(tc + te)² times exp(−t/tau). -/
theorem occupation_autocovariance_eq_exponential (tc te t p tau P11 : ℝ) (htc : 0 < tc) (hte : 0 < te) (ht : 0 < t)
    (ep : p = te / (tc + te)) (etau : tau = tc * te / (tc + te))
    (eP11 : P11 = p + (1 - p) * exp ((-t) / tau)) :
    p * P11 - p ^ 2 = tc * te / (tc + te) ^ 2 * exp ((-t) / tau) := by
  subst eP11 etau ep
  field_simp
  ring

/-- The Lorentzian written with the variance D²·p·(1 − p) and the relaxation time tau equals the spectral density S written with tc and te. -/
theorem lorentzian_in_capture_and_emission_times (tc te f D S p tau : ℝ) (htc : 0 < tc) (hte : 0 < te) (hf : 0 < f) (hD : 0 < D)
    (eS : S = 4 * D ^ 2 / ((tc + te) * ((1 / tc + 1 / te) ^ 2 + (2 * π * f) ^ 2)))
    (ep : p = te / (tc + te)) (etau : tau = tc * te / (tc + te)) :
    4 * D ^ 2 * p * (1 - p) * (1 / tau) / (1 / tau ^ 2 + (2 * π * f) ^ 2) = S := by
  subst etau ep eS
  field_simp
  ring

/-- The spectrum's prefactor 4·D²/(tc + te), multiplied by the integral value tau/4, equals the current variance D²·p·(1 − p). -/
theorem spectrum_prefactor_times_integral_eq_variance (tc te D p tau : ℝ) (htc : 0 < tc) (hte : 0 < te) (hD : 0 < D) (ep : p = te / (tc + te))
    (etau : tau = tc * te / (tc + te)) :
    4 * D ^ 2 / (tc + te) * tau / 4 = D ^ 2 * p * (1 - p) := by
  subst etau ep
  field_simp
  ring

/-- At the corner frequency 1/(2π·tau), the product of frequency and spectral density equals the current variance D²·p·(1 − p) divided by π. -/
theorem frequency_times_spectrum_at_corner (tc te D p tau : ℝ) (htc : 0 < tc) (hte : 0 < te) (hD : 0 < D) (ep : p = te / (tc + te))
    (etau : tau = tc * te / (tc + te)) :
    1 / (2 * π * tau) * (4 * D ^ 2 / ((tc + te) * ((1 / tc + 1 / te) ^ 2 + (2 * π * (1 / (2 * π * tau))) ^ 2))) = D ^ 2 * p * (1 - p) / π := by
  subst etau ep
  field_simp
  ring

/-- The derivative of the scaled plateau g = exp(2x)/(1 + exp(x))³ with respect to the scaled trap level x is g·(2 − exp(x))/(1 + exp(x)). -/
theorem deriv_scaled_plateau_wrt_trap_level (x g : ℝ) (eg : g = exp (2 * x) / (1 + exp x) ^ 3) :
    deriv (fun x ↦ exp (2 * x) / (1 + exp x) ^ 3) x = g * (2 - exp x) / (1 + exp x) := by
  subst eg
  have hder : HasDerivAt (fun x ↦ exp (2 * x) / (1 + exp x) ^ 3) _ x :=
    ((hasDerivAt_id' _).const_mul 2).exp.fun_div (((hasDerivAt_id' _).exp.const_add 1).fun_pow 3) (by positivity)
  rw [hder.deriv]
  field_simp
  ring

end LorentzianNoiseSpectrumOfASingle
